import Mathlib

/-!
# Pair interactions of a square lattice gas in Fourier space

Adatoms occupy the sites of a periodic square lattice, at most one per site. Each occupied pair of first neighbours costs the energy a1 > 0 and each occupied pair of second neighbours (along a diagonal) costs a2 > 0, every pair being counted once. With the occupation expanded in plane waves, the interaction energy per site is the sum over wave vectors of φ(qx, qy) = a1 (cos qx + cos qy) + 2 a2 cos qx cos qy, weighted by the squared magnitudes of the Fourier amplitudes. Wave vector components are in units of the inverse lattice spacing, and q is the y component. The coverage ρ is the number of adatoms per site. At a1 = 2 a2, φ is 6 a2 at zero wave vector and its minimum is −2 a2, which gives the lower bound 6 a2 ρ² − 2 a2 ρ (1 − ρ) on the interaction energy per site.
-/

open Real

namespace PairInteractionsOfASquareLattice

/-- The values of φ at the wave vectors (π, q) and (π, q + π) add up to −2 a1, whatever q is. -/
theorem phi_pi_q_add_phi_pi_q_add_pi (a1 a2 q : ℝ) (ha1 : 0 < a1) (ha2 : 0 < a2) :
    a1 * (cos π + cos q) + 2 * a2 * cos π * cos q + a1 * (cos π + cos (q + π)) + 2 * a2 * cos π * cos (q + π) = (-2) * a1 := by
  simp
  ring

/-- At coverage 3/8 and a1 = 2 a2, the expression for the Fourier lower bound on the interaction energy per site has the value 3 a2 / 8. -/
theorem fourier_bound_value_at_coverage_three_eighths (a2 : ℝ) (ha2 : 0 < a2) :
    6 * a2 * (3 / 8) ^ 2 - 2 * a2 * (3 / 8) * (1 - 3 / 8) = 3 * a2 / 8 := by
  ring

end PairInteractionsOfASquareLattice
